import Mathlib

/-!
# Critical silicon nucleus on a dielectric in dichlorosilane–HCl

Silicon deposits by SiH₂Cl₂(g) ⇌ Si(s) + 2 HCl(g) from ideal gases at temperature T; bulk silicon's chemical potential is taken as pressure-independent. Ks is the equilibrium constant; qD and qH are the SiH₂Cl₂ and HCl partial pressures divided by the standard pressure. Multiplying the standard pressure by lam divides Ks, qD and qH by lam. The driving force (Gibbs energy released per deposited atom) is d = kT·ln(Ks·qD/qH²), with Boltzmann's constant k.

The nucleus is an unstrained spherical cap on a flat, rigid, uniform dielectric, without line tension. It has isotropic surface energy g, volume per atom w, contact angle th (measured through the silicon, obeying Young's equation) and shape factor fs = (2 + cos th)(1 − cos th)²/4; g and th are constant. At radius of curvature r, its volume is 4πr³·fs/3 and its work of formation is fs·(4πg·r² − 4πr³·d/(3w)). For d > 0 the critical radius is 2gw/d.
-/

open Real

namespace CriticalSiliconNucleusOnADielectric

/-- The driving force in units of kT, ln(Ks·qD/qH²), is unchanged when Ks, qD and qH are each divided by lam, as happens when the standard pressure is multiplied by lam. -/
theorem driving_force_independent_of_standard_pressure (Ks qD qH lam : ℝ) (hKs : 0 < Ks) (hqD : 0 < qD) (hqH : 0 < qH) (hlam : 0 < lam) :
    log (Ks / lam * (qD / lam) / (qH / lam) ^ 2) = log (Ks * qD / qH ^ 2) := by
  field_simp

/-- For a positive driving force d, the cap's work of formation at the critical radius 2gw/d equals 16π·g³·w²·fs/(3d²). -/
theorem work_of_formation_at_critical_radius (g w d th fs : ℝ) (hg : 0 < g) (hw : 0 < w) (hd : 0 < d) (hth : 0 < th)
    (efs : fs = (2 + cos th) * (1 - cos th) ^ 2 / 4) :
    (2 + cos th) * (1 - cos th) ^ 2 / 4 * (4 * π * g * (2 * g * w / d) ^ 2 - 4 * π * (2 * g * w / d) ^ 3 * d / (3 * w)) = 16 * π * g ^ 3 * w ^ 2 * fs / (3 * d ^ 2) := by
  subst efs
  field_simp
  ring

/-- For a positive driving force d, the number of atoms in the cap of critical radius 2gw/d, its volume divided by w, equals twice its work of formation divided by d. -/
theorem critical_atom_count_eq_twice_work_over_driving_force (g w d th : ℝ) (hg : 0 < g) (hw : 0 < w) (hd : 0 < d) (hth : 0 < th) :
    4 * π * (2 * g * w / d) ^ 3 * ((2 + cos th) * (1 - cos th) ^ 2 / 4) / (3 * w) = 2 * ((2 + cos th) * (1 - cos th) ^ 2 / 4 * (4 * π * g * (2 * g * w / d) ^ 2 - 4 * π * (2 * g * w / d) ^ 3 * d / (3 * w))) / d := by
  field_simp
  ring

end CriticalSiliconNucleusOnADielectric
